import Mathlib

/-!
# Overlay from two biased grating cells: first-order error and slope of the variance factor

Two cells each hold two stacked gratings of pitch P, displaced by the overlay OV plus a bias +d or −d. With phases o = 2π·OV/P and b = 2πd/P, the readings are A± = K sin(o ± b) plus small, independent, zero-mean Gaussian noise of standard deviation σ. The sensitivity K is unknown and nonzero.

The overlay phase is estimated as arctan(Y/X), where X = (A₊ − A₋)/(2 sin b) and Y = (A₊ + A₋)/(2 cos b). Writing X + iY = K·exp(io)·(1 + p + iq) defines p and q, the relative noise along and across the true direction. The estimate's error is arctan(q/(1 + p)) modulo π; t scales both noise components. The leading-order variance is (σ/K)²·F, where F = (1 − u cos 2o)/(1 − u²) and u = cos 2b. The theorems take these expressions as given.
-/

open Real

namespace OverlayFromTwoBiasedGratingCells

/-- The phase error with scaled noise, arctan(tq/(1 + tp)), has derivative q with respect to t at t = 0. To first order, the error is thus the noise component across the true direction. -/
theorem phase_error_first_order_eq_transverse_noise (p q : ℝ) (hne : 1 + 0 * p ≠ 0) :
    deriv (fun t ↦ arctan (t * q / (1 + t * p))) 0 = q := by
  have hder : HasDerivAt (fun t ↦ arctan (t * q / (1 + t * p))) _ 0 :=
    (((hasDerivAt_id' _).mul_const q).fun_div (((hasDerivAt_id' _).mul_const p).const_add 1) (by positivity)).arctan
  rw [hder.deriv]
  ring

/-- For a fixed overlay phase o > 0 and u² ≠ 1, the variance factor F = (1 − u cos 2o)/(1 − u²) has the derivative −(u² cos 2o − 2u + cos 2o)/(1 − u²)² with respect to u. -/
theorem variance_factor_deriv_wrt_cos_twice_bias_phase (o u : ℝ) (ho : 0 < o) (hne : 1 - u ^ 2 ≠ 0) (hne1 : (1 - u ^ 2) ^ 2 ≠ 0) :
    deriv (fun u ↦ (1 - cos (2 * o) * u) / (1 - u ^ 2)) u = (-(cos (2 * o) * u ^ 2 - 2 * u + cos (2 * o))) / (1 - u ^ 2) ^ 2 := by
  have hder : HasDerivAt (fun u ↦ (1 - cos (2 * o) * u) / (1 - u ^ 2)) _ u :=
    (((hasDerivAt_id' _).const_mul (cos (2 * o))).const_sub 1).fun_div (((hasDerivAt_id' _).fun_pow 2).const_sub 1) hne
  rw [hder.deriv]
  ring

end OverlayFromTwoBiasedGratingCells
